import Mathlib

/-!
# Oxygen flux and the ratio of oxide growth rates on SiC and Si in the Deal–Grove model

Silicon and silicon carbide oxidise under an SiO₂ layer of thickness x. In the Deal–Grove model, O₂ has a fixed concentration Cs just inside the outer oxide surface and crosses the oxide by quasi-steady diffusion with constant coefficient Ds. It reacts at a sharp front at a rate per area ks·Cᵢ, where ks is the rate constant and Cᵢ the concentration there.

The lengths la and lb are Ds/ks for Si and for SiC respectively. Ds, Cs and the oxide's number density N are common to both. One SiO₂ unit costs one O₂ molecule on Si and nus molecules on SiC (3/2 when CO forms, which is assumed to affect neither rate). With K = Ds·Cs/N, the oxide grows at K/(x + la) on Si and K/(nus·(x + lb)) on SiC. The SiC-to-Si rate ratio is thus (x + la)/(nus·(x + lb)).
-/

open Real

namespace OxygenFluxAndTheRatioOf

/-- Let J = Ds·Cs/(x + Ds/ks), and take the front concentration Cᵢ = J/ks, at which the reaction rate per area is J. Then the diffusive flux Ds·(Cs − Cᵢ)/x also equals J. -/
theorem deal_grove_flux_balances_diffusion_and_reaction (x Ds Cs ks : ℝ) (hx : 0 < x) (hDs : 0 < Ds) (hCs : 0 < Cs) (hks : 0 < ks) :
    Ds * (Cs - Ds * Cs / (x + Ds / ks) / ks) / x = Ds * Cs / (x + Ds / ks) := by
  field_simp
  ring

/-- The ratio of the oxide growth rate on SiC to that on Si, (x + la)/(nus·(x + lb)), has the derivative (lb − la)/(nus·(x + lb)²) with respect to the oxide thickness x. -/
theorem growth_rate_ratio_derivative_in_oxide_thickness (x la lb nus : ℝ) (hx : 0 < x) (hla : 0 < la) (hlb : 0 < lb) (hnus : 0 < nus) :
    deriv (fun x ↦ (x + la) / (nus * (x + lb))) x = (lb - la) / (nus * (x + lb) ^ 2) := by
  have hder : HasDerivAt (fun x ↦ (x + la) / (nus * (x + lb))) _ x :=
    ((hasDerivAt_id' _).add_const la).fun_div (((hasDerivAt_id' _).add_const lb).const_mul nus) (by positivity)
  rw [hder.deriv]
  field_simp
  ring

end OxygenFluxAndTheRatioOf
